import Mathlib

/-!
# Stress function of an elastic template on a wavy wafer

An elastic template of thickness t lies on a wafer with height wave w₀ cos kx. The layer is homogeneous, isotropic and linearly elastic, in plane strain with small strains and slopes. Its lower face follows the wafer without friction; its upper face carries no periodic stress.

q = kt is the wavenumber times the thickness, and nu is Poisson's ratio. y = kz is the scaled height, with z measured upwards from the upper face, so the lower face is at y = −q. Up to a common constant factor, the Airy stress function is f(y) cos kx with f(y) = (sinh q + q cosh q)(y cosh y − sinh y) + q sinh q · y sinh y. The periodic normal stress σ_zz is −k² f cos kx and the shear stress σ_xz is k² (df/dy) sin kx. The expression 2(1 − nu)(sinh q cosh q + q) is the vertical displacement amplitude of the lower face, up to a factor.
-/

open Real

namespace StressFunctionOfAnElasticTemplate

/-- The stress function amplitude f is zero at the upper face, y = 0. -/
theorem stress_function_zero_at_upper_face (q : ℝ) (hq : 0 < q) :
    (sinh q + q * cosh q) * (0 * cosh 0 - sinh 0) + q * sinh q * 0 * sinh 0 = 0 := by
  norm_num

/-- The derivative df/dy, to which the shear stress is proportional, is zero at the upper face, y = 0. -/
theorem stress_function_deriv_zero_at_upper_face (q : ℝ) (hq : 0 < q) :
    deriv (fun y ↦ (sinh q + q * cosh q) * (y * cosh y - sinh y) + q * sinh q * y * sinh y) 0 = 0 := by
  have hder : HasDerivAt (fun y ↦ (sinh q + q * cosh q) * (y * cosh y - sinh y) + q * sinh q * y * sinh y) _ 0 :=
    ((((hasDerivAt_id' _).fun_mul (hasDerivAt_id' _).cosh).fun_sub (hasDerivAt_id' _).sinh).const_mul (sinh q + q * cosh q)).fun_add (((hasDerivAt_id' _).const_mul (q * sinh q)).fun_mul (hasDerivAt_id' _).sinh)
  rw [hder.deriv]
  norm_num

/-- The derivative df/dy, to which the shear stress is proportional, is zero at the lower face, y = −q. -/
theorem stress_function_deriv_zero_at_lower_face (q : ℝ) (hq : 0 < q) :
    deriv (fun y ↦ (sinh q + q * cosh q) * (y * cosh y - sinh y) + q * sinh q * y * sinh y) (-q) = 0 := by
  have hder : HasDerivAt (fun y ↦ (sinh q + q * cosh q) * (y * cosh y - sinh y) + q * sinh q * y * sinh y) _ (-q) :=
    ((((hasDerivAt_id' _).fun_mul (hasDerivAt_id' _).cosh).fun_sub (hasDerivAt_id' _).sinh).const_mul (sinh q + q * cosh q)).fun_add (((hasDerivAt_id' _).const_mul (q * sinh q)).fun_mul (hasDerivAt_id' _).sinh)
  rw [hder.deriv]
  simp
  ring

/-- The expression 2(1 − nu)(sinh q cosh q + q) for the vertical displacement amplitude has the derivative 4(1 − nu) with respect to q at q = 0. -/
theorem deriv_vertical_amplitude_at_zero_thickness (nu : ℝ) (hnu : 0 < nu) :
    deriv (fun q ↦ 2 * (1 - nu) * (sinh q * cosh q + q)) 0 = 4 * (1 - nu) := by
  have hder : HasDerivAt (fun q ↦ 2 * (1 - nu) * (sinh q * cosh q + q)) _ 0 :=
    (((hasDerivAt_id' _).sinh.fun_mul (hasDerivAt_id' _).cosh).fun_add (hasDerivAt_id' _)).const_mul (2 * (1 - nu))
  rw [hder.deriv]
  simp
  ring

end StressFunctionOfAnElasticTemplate
